import Mathlib

/-!
# Electron pulses and the steady-state Townsend coefficient

Electrons drift along x through a uniform gas in a uniform, constant field. Their density obeys ∂n/∂t = Rs·n − Ws·∂n/∂x + Ds·∂²n/∂x², where t is time, Rs the net ionisation frequency, Ws the bulk drift velocity and Ds the bulk longitudinal diffusion coefficient, all three taken positive. One electron released at x = 0, t = 0 gives the pulse exp[Rs·t − (x − Ws·t)²/(4·Ds·t)]/√(4π·Ds·t).

A steady profile exp(αx) requires Ws·α − Ds·α² = Rs. For Ws² > 4·Rs·Ds, Us stands for √(Ws² − 4·Rs·Ds), and the roots are α± = (Ws ± Us)/(2·Ds). The smaller, α₋, is the Townsend coefficient downstream of a steady source. With z = 4·Rs·Ds/Ws², the ratio of the estimate Rs/Ws to α₋ is (1 + √(1 − z))/2. Ls is the distance from the source to an absorbing anode, modelled by subtracting an image pulse released at x = 2·Ls.
-/

open Real

namespace ElectronPulsesAndTheSteadyState

/-- At a plane x > 0 and a time t > 0, the exponent of the pulse equals Ws·x/(2·Ds) − x²/(4·Ds·t) − (Ws² − 4·Rs·Ds)·t/(4·Ds). -/
theorem pulse_exponent_grouped_by_powers_of_time (x t Ws Ds Rs : ℝ) (hx : 0 < x) (ht : 0 < t) (hWs : 0 < Ws) (hDs : 0 < Ds) (hRs : 0 < Rs) :
    Rs * t - (x - Ws * t) ^ 2 / (4 * Ds * t) = Ws * x / (2 * Ds) - x ^ 2 / (4 * Ds * t) - (Ws ^ 2 - 4 * Rs * Ds) * t / (4 * Ds) := by
  field_simp
  ring

/-- For α₋ = (Ws − Us)/(2·Ds), the expression Ws·α₋ − Ds·α₋² equals (Ws² − Us²)/(4·Ds), which is Rs when Us² = Ws² − 4·Rs·Ds. -/
theorem smaller_root_in_steady_stream_quadratic (Ws Ds Us : ℝ) (hWs : 0 < Ws) (hDs : 0 < Ds) (hUs : 0 < Us) :
    Ws * (Ws - Us) / (2 * Ds) - Ds * ((Ws - Us) / (2 * Ds)) ^ 2 = (Ws ^ 2 - Us ^ 2) / (4 * Ds) := by
  field_simp
  ring

/-- For α₊ = (Ws + Us)/(2·Ds), the expression Ws·α₊ − Ds·α₊² equals (Ws² − Us²)/(4·Ds), which is Rs when Us² = Ws² − 4·Rs·Ds. -/
theorem larger_root_in_steady_stream_quadratic (Ws Ds Us : ℝ) (hWs : 0 < Ws) (hDs : 0 < Ds) (hUs : 0 < Us) :
    Ws * (Ws + Us) / (2 * Ds) - Ds * ((Ws + Us) / (2 * Ds)) ^ 2 = (Ws ^ 2 - Us ^ 2) / (4 * Ds) := by
  field_simp
  ring

/-- The fraction by which Rs/Ws falls short of the Townsend coefficient, written as 1 − (1 + √(1 − z))/2, equals (1 − √(1 − z))/2. -/
theorem fractional_shortfall_of_townsend_estimate (z : ℝ) (hz : 0 < z) :
    1 - (1 + √(1 - z)) / 2 = (1 - √(1 - z)) / 2 := by
  ring

/-- At the anode x = Ls and at any time t > 0, the exponent of the pulse released at x = 0 equals Ws·Ls/Ds plus the exponent of the image pulse released at x = 2·Ls. -/
theorem pulse_and_weighted_image_exponents_agree_at_anode (t Ws Ds Rs Ls : ℝ) (ht : 0 < t) (hWs : 0 < Ws) (hDs : 0 < Ds) (hRs : 0 < Rs)
    (hLs : 0 < Ls) :
    Rs * t - (Ls - Ws * t) ^ 2 / (4 * Ds * t) = Ws * Ls / Ds + Rs * t - ((-Ls) - Ws * t) ^ 2 / (4 * Ds * t) := by
  field_simp
  ring

end ElectronPulsesAndTheSteadyState
